import Mathlib

/-!
# Two-site hopping charge and the Debye semicircle

In a model gate oxide, independent defects each have a charge +e that hops between two sites along the field E. A fixed charge −e sits midway, so the dipole moment is +p on site 1 and −p on site 2. The field shifts the site energies by ∓pE but not the barrier top. Here kk is the hopping rate in either direction at zero field, uu = pE/(k_B T), and sp = n₁ − n₂ is the difference of the occupation probabilities of the sites.

For small harmonic fields, the relative permittivity is ε′ − iε″ = ε∞ + Δε/(1 + iωτ), with τ = 1/(2kk), ε∞ the permittivity without the hopping contribution and Δε that contribution at zero frequency. With x = ωτ, where ω is the angular frequency, (ε′ − ε∞)/Δε = 1/(1 + x²) and ε″/Δε = x/(1 + x²).
-/

open Real

namespace TwoSiteHoppingChargeAndThe

/-- The two hopping terms in the rate equation for the occupation difference sp, from site 2 to 1 and from site 1 to 2, combine to 2·kk·(sinh uu − sp·cosh uu). -/
theorem hopping_terms_eq_sinh_cosh_form (kk uu sp : ℝ) (hkk : 0 < kk) (huu : 0 < uu) (hsp : 0 < sp) :
    kk * exp uu * (1 - sp) - kk * exp (-uu) * (1 + sp) = 2 * kk * (sinh uu - sp * cosh uu) := by
  simp only [Real.sinh_eq, Real.cosh_eq, Real.tanh_eq_sinh_div_cosh]
  field_simp
  ring

/-- At every x > 0, the point with coordinates (ε′ − ε∞)/Δε and ε″/Δε lies on the circle of radius 1/2 centred at (1/2, 0). -/
theorem debye_permittivity_on_circle (x : ℝ) (hx : 0 < x) :
    (1 / (1 + x ^ 2) - 1 / 2) ^ 2 + (x / (1 + x ^ 2)) ^ 2 = 1 / 4 := by
  field_simp
  ring

end TwoSiteHoppingChargeAndThe
